import Mathlib

/-!
# Layer thickness and solids limit of a ceria slurry from viscosity: two derivatives

A Newtonian slurry contains equal spherical ceria cores of radius r, each coated with a uniform impermeable layer of thickness δ. Coating multiplies the core volume fraction φ by k = (1 + δ/r)³. The relative viscosity is assumed to follow the Krieger–Dougherty law N = (1 − kφ/φₘ)^(−5φₘ/2), with packing limit φₘ. Two viscosity readings determine k and φₘ. The function h(x) = x/(eˣ − 1), with x = 2 ln N/(5φₘ), governs the uniqueness of this solution and its sensitivity to data errors.

The fitted k fixes t = k^(1/3) − 1, the ratio of layer thickness to core radius, so δ = r·t. The same layer on another core, of radius b, gives the volume factor k′ = (1 + r·t/b)³. An error in r thus reaches k′ through the inferred thickness.
-/

open Real

namespace LayerThicknessAndSolidsLimitOf

/-- For x > 0, the function h(x) = x/(eˣ − 1) has the derivative (eˣ − 1 − x·eˣ)/(eˣ − 1)². -/
theorem deriv_viscosity_sensitivity_function (x : ℝ) (hx : 0 < x) (hne : exp x - 1 ≠ 0) (hne1 : (exp x - 1) ^ 2 ≠ 0) :
    deriv (fun x ↦ x / (exp x - 1)) x = (exp x - 1 - x * exp x) / (exp x - 1) ^ 2 := by
  have hder : HasDerivAt (fun x ↦ x / (exp x - 1)) _ x :=
    (hasDerivAt_id' _).fun_div ((hasDerivAt_id' _).exp.sub_const 1) hne
  rw [hder.deriv]
  ring

/-- For positive t, r and b, with t and b held fixed, the volume factor k′ = (1 + r·t/b)³ of the new core satisfies r · d(ln k′)/dr = 3r·t/(b + r·t). Its relative sensitivity to the original core radius r is thus 3δ/(b + δ), with δ = r·t. -/
theorem log_sensitivity_of_new_volume_factor_to_original_radius (t r b : ℝ) (ht : 0 < t) (hr : 0 < r) (hb : 0 < b) :
    r * deriv (fun r ↦ log ((1 + r * t / b) ^ 3)) r = 3 * r * t / (b + r * t) := by
  have hder : HasDerivAt (fun r ↦ log ((1 + r * t / b) ^ 3)) _ r :=
    (((((hasDerivAt_id' _).mul_const t).div_const b).const_add 1).fun_pow 3).log (by positivity)
  rw [hder.deriv]
  grind

end LayerThicknessAndSolidsLimitOf
